import Mathlib

/-!
# Uniaxial magnetic anisotropy and the magnetisation jump along a hard axis

The magnetisation of a uniaxial crystal has fixed length, and u is the cosine of its angle θ from the c axis. Energies are per volume. Two separate cases are treated.

In the first, c is the easy axis and there is no field term. The anisotropy energy is k1 sin²θ + k2 sin⁴θ + k3 sin⁶θ, with positive k1, k2 and k3.

In the second, c is the hard axis and the field lies along it. The anisotropy energy is q(1 + 2a + 3a²)u² − qu⁴, so q > 0 is minus the coefficient of u⁴. The field adds −2qa(1 + a)²u, where 2qa(1 + a)² is the magnetisation times μ₀H at the jump. There the magnetisation goes from a stationary state with u = a to saturation, u = 1, at equal energy.
-/

open Real

namespace UniaxialMagneticAnisotropyAndTheMagnetisation

/-- The anisotropy energy with terms in sin²θ, sin⁴θ and sin⁶θ equals a constant k1 + k2 + k3 plus terms in u², u⁴ and u⁶, with coefficients −(k1 + 2k2 + 3k3), k2 + 3k3 and −k3. -/
theorem anisotropy_energy_in_powers_of_cosine (u k1 k2 k3 : ℝ) (hu : 0 < u) (hk1 : 0 < k1) (hk2 : 0 < k2) (hk3 : 0 < k3) :
    k1 * (1 - u ^ 2) + k2 * (1 - u ^ 2) ^ 2 + k3 * (1 - u ^ 2) ^ 3 = k1 + k2 + k3 - (k1 + 2 * k2 + 3 * k3) * u ^ 2 + (k2 + 3 * k3) * u ^ 4 - k3 * u ^ 6 := by
  ring

/-- At the jump field, the energy of the saturated state minus the energy of the state with cosine u equals q(u − a)²(u − 1)(u + 1 + 2a). -/
theorem saturation_energy_difference_at_jump_factored (u a q : ℝ) (hu : 0 < u) (ha : 0 < a) (hq : 0 < q) :
    (-q) * (1 + 2 * a + 3 * a ^ 2) * (u ^ 2 - 1) + q * (u ^ 4 - 1) + 2 * q * a * (1 + a) ^ 2 * (u - 1) = q * (u - a) ^ 2 * (u - 1) * (u + 1 + 2 * a) := by
  ring

end UniaxialMagneticAnisotropyAndTheMagnetisation
